import Mathlib

/-!
# Equivalent surface shear from a nonuniform induction field

An alternating magnetic field with a thin skin drives steady flow in a Newtonian melt with a flat, shear-free surface. Here x runs along the surface, z is depth, ds skin depth, mu vacuum permeability, sg conductivity, om angular frequency, et dynamic viscosity, rh density.

For the sample peak tangential surface field Hx = Hc·x·exp(−x), fzx is the mean normal Lorentz force density, gx the tangential force density left after removing a gradient, and taux its depth integral, the equivalent shear.

In creeping flow, the squared field is 3Hc−Hc·cos(qx) (Hc now a squared field), the shear Ta·sin(qx), the stream function F(z)·sin(qx). Under the distributed force, F = Cc·[exp(−md·z)+(bet·z−1)·exp(−qz)], with md = 2/ds.

With inertia, the field gm·x gives shear Gx·x and outer velocities U = aa·x·exp(−z/dl) along x and W = −aa·dl·(1−exp(−z/dl)) along z; dl is the viscous-layer thickness.
-/

open Real

namespace EquivalentSurfaceShearFromANonuniform

/-- For the field Hx = Hc·x·exp(−x), minus the z-derivative of (mu·Hx²/4)·exp(−2z/ds), the magnetic pressure times its decay factor, equals the mean normal Lorentz force density fzx. -/
theorem normal_force_eq_neg_depth_derivative_of_skin_pressure (x z ds mu Hc Hx fzx : ℝ) (hx : 0 < x) (hz : 0 < z) (hds : 0 < ds) (hmu : 0 < mu)
    (hHc : 0 < Hc) (eHx : Hx = Hc * x * exp (-x))
    (efzx : fzx = mu * Hx ^ 2 / (2 * ds) * exp ((-2) * z / ds)) :
    -deriv (fun z ↦ mu * (Hc * x * exp (-x)) ^ 2 / 4 * exp ((-2) * z / ds)) z = fzx := by
  subst efzx eHx
  have hder : HasDerivAt (fun z ↦ mu * (Hc * x * exp (-x)) ^ 2 / 4 * exp ((-2) * z / ds)) _ z :=
    (((hasDerivAt_id' _).const_mul (-2)).div_const ds).exp.const_mul (mu * (Hc * x * exp (-x)) ^ 2 / 4)
  rw [hder.deriv]
  ring

/-- For the field Hx = Hc·x·exp(−x), the x-derivative of (mu·Hx²/4)·exp(−2z/ds) equals the tangential force density gx = (mu/4)·∂(Hx²)/∂x·exp(−2z/ds). -/
theorem driving_force_eq_tangential_derivative_of_skin_pressure (x z ds mu Hc gx : ℝ) (hx : 0 < x) (hz : 0 < z) (hds : 0 < ds) (hmu : 0 < mu)
    (hHc : 0 < Hc)
    (egx : gx = mu / 4 * deriv (fun x ↦ (Hc * x * exp (-x)) ^ 2) x * exp ((-2) * z / ds)) :
    deriv (fun x ↦ mu * (Hc * x * exp (-x)) ^ 2 / 4 * exp ((-2) * z / ds)) x = gx := by
  subst egx
  have hder1 : HasDerivAt (fun x ↦ mu * (Hc * x * exp (-x)) ^ 2 / 4 * exp ((-2) * z / ds)) _ x :=
    ((((((hasDerivAt_id' _).const_mul Hc).fun_mul (hasDerivAt_id' _).fun_neg.exp).fun_pow 2).const_mul mu).div_const 4).mul_const (exp ((-2) * z / ds))
  have hder2 : HasDerivAt (fun x ↦ (Hc * x * exp (-x)) ^ 2) _ x :=
    (((hasDerivAt_id' _).const_mul Hc).fun_mul (hasDerivAt_id' _).fun_neg.exp).fun_pow 2
  rw [hder1.deriv, hder2.deriv]
  ring

/-- For the field Hx = Hc·x·exp(−x) and om = 2/(mu·sg·ds²), the x-derivative of the Joule heat per unit area, Hx²/(2·sg·ds), divided by 2·om equals the equivalent shear taux = (mu·ds/8)·∂(Hx²)/∂x. -/
theorem shear_eq_heating_slope_over_twice_angular_frequency (x ds mu sg Hc om taux : ℝ) (hx : 0 < x) (hds : 0 < ds) (hmu : 0 < mu) (hsg : 0 < sg)
    (hHc : 0 < Hc) (eom : om = 2 / (mu * sg * ds ^ 2))
    (etaux : taux = mu * ds / 8 * deriv (fun x ↦ (Hc * x * exp (-x)) ^ 2) x) :
    deriv (fun x ↦ (Hc * x * exp (-x)) ^ 2 / (2 * sg * ds)) x / (2 * om) = taux := by
  subst etaux eom
  have hder1 : HasDerivAt (fun x ↦ (Hc * x * exp (-x)) ^ 2 / (2 * sg * ds)) _ x :=
    ((((hasDerivAt_id' _).const_mul Hc).fun_mul (hasDerivAt_id' _).fun_neg.exp).fun_pow 2).div_const (2 * sg * ds)
  have hder2 : HasDerivAt (fun x ↦ (Hc * x * exp (-x)) ^ 2) _ x :=
    (((hasDerivAt_id' _).const_mul Hc).fun_mul (hasDerivAt_id' _).fun_neg.exp).fun_pow 2
  rw [hder1.deriv, hder2.deriv]
  field_simp
  ring

/-- For the squared field 3Hc − Hc·cos(qx), the equivalent shear, mu·ds/8 times its x-derivative, is (mu·ds·q·Hc/8)·sin(qx). -/
theorem shear_of_cosine_modulated_squared_field (x ds mu Hc q : ℝ) (hx : 0 < x) (hds : 0 < ds) (hmu : 0 < mu) (hHc : 0 < Hc) (hq : 0 < q) :
    mu * ds / 8 * deriv (fun x ↦ 3 * Hc - Hc * cos (q * x)) x = mu * ds * q * Hc / 8 * sin (q * x) := by
  have hder : HasDerivAt (fun x ↦ 3 * Hc - Hc * cos (q * x)) _ x :=
    (((hasDerivAt_id' _).const_mul q).cos.const_mul Hc).const_sub (3 * Hc)
  rw [hder.deriv]
  ring

/-- The profile F(z) = Ta/(2·et·q)·z·exp(−qz) of the creeping flow driven by the surface shear has slope Ta/(2·et·q) at z = 0. This slope is the amplitude of the surface speed. -/
theorem surface_speed_amplitude_of_shear_driven_creeping_flow (et q Ta : ℝ) (het : 0 < et) (hq : 0 < q) (hTa : 0 < Ta) :
    deriv (fun z ↦ Ta / (2 * et * q) * z * exp ((-q) * z)) 0 = Ta / (2 * et * q) := by
  have hder : HasDerivAt (fun z ↦ Ta / (2 * et * q) * z * exp ((-q) * z)) _ 0 :=
    ((hasDerivAt_id' _).const_mul (Ta / (2 * et * q))).fun_mul ((hasDerivAt_id' _).const_mul (-q)).exp
  rw [hder.deriv]
  norm_num

/-- The stream function profile F of the creeping flow driven by the distributed force vanishes at z = 0, stated as F(0) + Ta = Ta. -/
theorem distributed_force_stream_function_vanishes_at_surface (ds et q Ta : ℝ) (hds : 0 < ds) (het : 0 < et) (hq : 0 < q) (hTa : 0 < Ta)
    (hne : et * ((2 / ds) ^ 2 - q ^ 2) ^ 2 ≠ 0) :
    (2 / ds) ^ 2 * Ta / (et * ((2 / ds) ^ 2 - q ^ 2) ^ 2) * (exp ((-(2 / ds)) * 0) + (((2 / ds) ^ 2 - q ^ 2) / (2 * q) * 0 - 1) * exp ((-q) * 0)) + Ta = Ta := by
  ring

/-- The surface speed amplitude under the distributed force, Ta/(2·et·q)/(1 + q·ds/2)², has derivative −Ta/(2·et) with respect to the skin depth ds at ds = 0. -/
theorem first_order_skin_depth_coefficient_of_surface_speed (et q Ta : ℝ) (het : 0 < et) (hq : 0 < q) (hTa : 0 < Ta) (hne : (1 + q * 0 / 2) ^ 2 ≠ 0) :
    deriv (fun ds ↦ Ta / (2 * et * q) / (1 + q * ds / 2) ^ 2) 0 = (-Ta) / (2 * et) := by
  have hder : HasDerivAt (fun ds ↦ Ta / (2 * et * q) / (1 + q * ds / 2) ^ 2) _ 0 :=
    (hasDerivAt_const _ (Ta / (2 * et * q))).fun_div (((((hasDerivAt_id' _).const_mul q).div_const 2).const_add 1).fun_pow 2) (by positivity)
  rw [hder.deriv]
  field_simp
  ring

/-- With md = 2/ds, Cc = md²·Ta/(et·(md² − q²)²) and bet = (md² − q²)/(2q), the coefficient Cc·bet of z·exp(−qz) under the distributed force equals the shear-driven coefficient Ta/(2·et·q) divided by 1 − q²·ds²/4. -/
theorem stream_function_coefficient_below_skin (ds et q Ta md Cc bet : ℝ) (hds : 0 < ds) (het : 0 < et) (hq : 0 < q) (hTa : 0 < Ta)
    (hne : et * (md ^ 2 - q ^ 2) ^ 2 ≠ 0) (hne1 : 1 - q ^ 2 * ds ^ 2 / 4 ≠ 0)
    (emd : md = 2 / ds) (eCc : Cc = md ^ 2 * Ta / (et * (md ^ 2 - q ^ 2) ^ 2))
    (ebet : bet = (md ^ 2 - q ^ 2) / (2 * q)) :
    Cc * bet = Ta / (2 * et * q) / (1 - q ^ 2 * ds ^ 2 / 4) := by
  subst ebet eCc emd
  field_simp
  ring

/-- For the field gm·x, the equivalent shear is linear in x, with slope mu·ds·gm²/4. -/
theorem linear_field_gives_linear_shear (x ds mu gm : ℝ) (hx : 0 < x) (hds : 0 < ds) (hmu : 0 < mu) (hgm : 0 < gm) :
    mu * ds / 8 * deriv (fun x ↦ (gm * x) ^ 2) x = mu * ds * gm ^ 2 / 4 * x := by
  have hder : HasDerivAt (fun x ↦ (gm * x) ^ 2) _ x :=
    ((hasDerivAt_id' _).const_mul gm).fun_pow 2
  rw [hder.deriv]
  ring

/-- The outer velocities U and W, with aa = et/(rh·dl²), satisfy the continuity equation ∂U/∂x = −∂W/∂z. -/
theorem outer_flow_satisfies_continuity (x z et rh dl : ℝ) (hx : 0 < x) (hz : 0 < z) (het : 0 < et) (hrh : 0 < rh) (hdl : 0 < dl) :
    deriv (fun x ↦ et / (rh * dl ^ 2) * x * exp ((-z) / dl)) x = -deriv (fun z ↦ (-(et / (rh * dl ^ 2))) * dl * (1 - exp ((-z) / dl))) z := by
  have hder1 : HasDerivAt (fun x ↦ et / (rh * dl ^ 2) * x * exp ((-z) / dl)) _ x :=
    ((hasDerivAt_id' _).const_mul (et / (rh * dl ^ 2))).mul_const (exp ((-z) / dl))
  have hder2 : HasDerivAt (fun z ↦ (-(et / (rh * dl ^ 2))) * dl * (1 - exp ((-z) / dl))) _ z :=
    (((hasDerivAt_id' _).fun_neg.div_const dl).exp.const_sub 1).const_mul ((-(et / (rh * dl ^ 2))) * dl)
  rw [hder1.deriv, hder2.deriv]
  field_simp

/-- With aa = et/(rh·dl²) and Gx = et²/(rh·dl³), the outer velocity U satisfies the shear condition −et·∂U/∂z = Gx·x at z = 0. -/
theorem outer_flow_satisfies_surface_shear_condition (x et rh dl Gx : ℝ) (hx : 0 < x) (het : 0 < et) (hrh : 0 < rh) (hdl : 0 < dl)
    (eGx : Gx = et ^ 2 / (rh * dl ^ 3)) :
    (-et) * deriv (fun z ↦ et / (rh * dl ^ 2) * x * exp ((-z) / dl)) 0 = Gx * x := by
  subst eGx
  have hder : HasDerivAt (fun z ↦ et / (rh * dl ^ 2) * x * exp ((-z) / dl)) _ 0 :=
    ((hasDerivAt_id' _).fun_neg.div_const dl).exp.const_mul (et / (rh * dl ^ 2) * x)
  rw [hder.deriv]
  simp
  ring

/-- With Gx = et²/(rh·dl³) and aa = et/(rh·dl²), the magnitude Gx·x·ds/(2·et) of the skin correction to the surface speed equals the outer surface speed aa·x times ds/(2·dl). -/
theorem skin_correction_as_fraction_of_outer_surface_speed (x ds et rh dl Gx aa : ℝ) (hx : 0 < x) (hds : 0 < ds) (het : 0 < et) (hrh : 0 < rh)
    (hdl : 0 < dl) (eGx : Gx = et ^ 2 / (rh * dl ^ 3)) (eaa : aa = et / (rh * dl ^ 2)) :
    Gx * x * ds / (2 * et) = aa * x * ds / (2 * dl) := by
  subst eaa eGx
  field_simp

end EquivalentSurfaceShearFromANonuniform
